import Mathlib

/-!
# Stationary density and switching barriers of a stochastic magnetic junction

The free layer of a magnetic junction is modelled as one rigid moment μ with uniaxial anisotropy at temperature T. The variable u is the component of its unit direction along the easy axis: u = 1 is the parallel state, u = −1 the antiparallel state.

Here g = μ/kT, Bq is the anisotropy field, and Bx is the axial bias field: the stray field plus the equivalent field of any spin-transfer current. P1 is the unnormalised stationary density exp(g(Bq·u²/2 + Bx·u)) at u.

With d = g·Bq/2, the zero-bias barrier in units of kT, and the reduced bias x = Bx/Bq, this density is exp(−W), where W(u) = −d(u² + 2xu) is an effective energy. For |x| < 1, its maximum at u = −x separates the two states. The theorems take g, Bq, Bx, d and x positive.
-/

open Real

namespace StationaryDensityAndSwitchingBarriersOf

/-- The derivative of the density exp(g(Bq·u²/2 + Bx·u)) with respect to u, divided by g, equals the total axial field Bq·u + Bx times the density P1. -/
theorem stationary_density_balances_drift_and_diffusion (g Bq Bx u P1 : ℝ) (hg : 0 < g) (hBq : 0 < Bq) (hBx : 0 < Bx)
    (eP1 : P1 = exp (g * (Bq * u ^ 2 / 2 + Bx * u))) :
    deriv (fun u ↦ exp (g * (Bq * u ^ 2 / 2 + Bx * u))) u / g = (Bq * u + Bx) * P1 := by
  subst eP1
  have hder : HasDerivAt (fun u ↦ exp (g * (Bq * u ^ 2 / 2 + Bx * u))) _ u :=
    ((((((hasDerivAt_id' _).fun_pow 2).const_mul Bq).div_const 2).fun_add ((hasDerivAt_id' _).const_mul Bx)).const_mul g).exp
  rw [hder.deriv]
  field_simp
  ring

/-- The effective energy at u = −x exceeds that of the parallel state by W(−x) − W(1) = d(1 + x)². For x < 1 this is the barrier for leaving the parallel state, in units of kT. -/
theorem barrier_out_of_parallel_state (d x : ℝ) (hd : 0 < d) (hx : 0 < x) :
    (-d) * ((-x) ^ 2 + 2 * x * (-x)) - (-d) * (1 ^ 2 + 2 * x * 1) = d * (1 + x) ^ 2 := by
  ring

/-- The effective energy at u = −x minus that of the antiparallel state is W(−x) − W(−1) = d(1 − x)². For x < 1 this is the barrier for leaving the antiparallel state, in units of kT. -/
theorem barrier_out_of_antiparallel_state (d x : ℝ) (hd : 0 < d) (hx : 0 < x) :
    (-d) * ((-x) ^ 2 + 2 * x * (-x)) - (-d) * ((-1) ^ 2 + 2 * x * (-1)) = d * (1 - x) ^ 2 := by
  ring

end StationaryDensityAndSwitchingBarriersOf
